import Mathlib

/-!
# Spin-torque switching of a perpendicular macrospin: stationary distribution and tangent intercept

The free layer of a tunnel junction is a single macrospin with its easy axis normal to the film, at angle th from its initial direction. At zero current its energy is E_b sin²(th), and Dl = E_b/(k_B T). The spin-transfer torque is polarised along the easy axis, and the current leaves the thermal noise unchanged. j is the current divided by the critical current, at which the initial direction loses stability without thermal help. U is the effective energy divided by E_b, and rho the unnormalised probability per solid angle. With the damping coefficient set to 1, the drift of th is −sin(th)(cos(th) − j) and the diffusion strength 1/(2 Dl).

For a pulse of width t, L = ln(f₀t) with constant attempt frequency f₀. Escape at the rate f₀ exp(−Dl(1 − j)²) gives the switching current 1 − √(L/Dl), in units of the critical current; slope is its derivative with respect to ln(f₀t) at L.
-/

open Real

namespace SpinTorqueSwitchingOfAPerpendicular

/-- For the distribution exp(−Dl·U) with U = sin²(th) + 2j cos(th), the drift and diffusion contributions to the probability flux along th cancel at every angle. -/
theorem flux_zero_for_effective_boltzmann_distribution (th j Dl U rho : ℝ) (hj : 0 < j) (hDl : 0 < Dl) (eU : U = (sin th) ^ 2 + 2 * j * cos th)
    (erho : rho = exp ((-Dl) * U)) :
    (-sin th) * (cos th - j) * rho - deriv (fun th ↦ exp ((-Dl) * ((sin th) ^ 2 + 2 * j * cos th))) th / (2 * Dl) = 0 := by
  subst erho eU
  have hder : HasDerivAt (fun th ↦ exp ((-Dl) * ((sin th) ^ 2 + 2 * j * cos th))) _ th :=
    ((((hasDerivAt_id' _).sin.fun_pow 2).fun_add ((hasDerivAt_id' _).cos.const_mul (2 * j))).const_mul (-Dl)).exp
  rw [hder.deriv]
  field_simp
  ring

/-- The tangent to the switching-current curve at L, extended to ln(f₀t) = 0, gives the current 1 − √(L/Dl)/2 in units of the critical current. -/
theorem tangent_intercept_of_switching_current (Dl L slope : ℝ) (hDl : 0 < Dl) (hL : 0 < L)
    (eslope : slope = deriv (fun x ↦ 1 - √(x / Dl)) L) :
    1 - √(L / Dl) - L * slope = 1 - √(L / Dl) / 2 := by
  subst eslope
  have hder : HasDerivAt (fun x ↦ 1 - √(x / Dl)) _ L :=
    (((hasDerivAt_id' _).div_const Dl).sqrt (by positivity)).const_sub 1
  rw [hder.deriv]
  grind

end SpinTorqueSwitchingOfAPerpendicular
